import Mathlib

/-!
# Partial fractions for a Landau level coupled to optical phonons

A spinless electron in an isotropic parabolic band of mass m moves in a magnetic field along z. At zero temperature it couples through the Fröhlich interaction to longitudinal optical phonons of a single frequency ω. Only two kinds of states are kept: Landau level n = 1 with no phonon and no momentum along the field, and level n = 0 with one phonon. Eliminating the phonon states gives an energy shift that contains an integral over the phonon wavevector q.

With r₀ = √(ħ/(2mω)), p = r₀q_z and P = r₀q_⊥ are the dimensionless phonon wavevector components along and perpendicular to the field. The energy E lies below the phonon emission threshold E₀ + ħω, where E₀ is the lowest energy of level n = 0, and s = √((E₀ + ħω − E)/(ħω)).
-/

open Real

namespace PartialFractionsForALandauLevel

/-- For positive p, s and P with P² ≠ s², the product of the coupling factor 1/(P² + p²) and the energy factor 1/(p² + s²) equals the difference of 1/(p² + s²) and 1/(p² + P²), divided by P² − s². -/
theorem phonon_integrand_partial_fractions (p s P : ℝ) (hp : 0 < p) (hs : 0 < s) (hP : 0 < P) (hne : P ^ 2 - s ^ 2 ≠ 0) :
    1 / ((P ^ 2 + p ^ 2) * (p ^ 2 + s ^ 2)) = (1 / (p ^ 2 + s ^ 2) - 1 / (p ^ 2 + P ^ 2)) / (P ^ 2 - s ^ 2) := by
  field_simp
  ring

/-- For positive s and P with P² ≠ s², the difference π/s − π/P divided by P² − s² equals π/(P s (P + s)). -/
theorem partial_fraction_difference_simplified (s P : ℝ) (hs : 0 < s) (hP : 0 < P) (hne : P ^ 2 - s ^ 2 ≠ 0) :
    (π / s - π / P) / (P ^ 2 - s ^ 2) = π / (P * s * (P + s)) := by
  field_simp
  ring

end PartialFractionsForALandauLevel
